import Mathlib

/-!
# Pressure order and apparent barrier in the etching of CoO by acetylacetone

Acetylacetone vapour HL etches CoO. HL adsorbs as L and H on two vacant sites of one kind, with random occupation. Recombination is much faster than etching. Two L leave irreversibly with a cobalt atom, at the rate k·(coverage of L)², and two H leave at once as water with the freed oxygen. The surface starts clean, so L and H keep equal coverages.

In the steady state x = √(K·p) is the L coverage divided by the vacant fraction, with adsorption constant K and pressure p. The rate is k·x²/(1 + 2x)², and its pressure order is 1/(1 + 2x).

K = q·exp(−g/(rr·tau)), with constant prefactor q, molar adsorption enthalpy g, gas constant rr and temperature tau. k has the constant activation energy e1. The apparent barrier at fixed pressure is e1 + g·(pressure order); nt is this order at tau.
-/

open Real

namespace PressureOrderAndApparentBarrierIn

/-- The etch rate divided by k equals one quarter of the square of one minus the pressure order. -/
theorem etch_rate_from_pressure_order (x : ℝ) (hx : 0 < x) :
    x ^ 2 / (1 + 2 * x) ^ 2 = (1 - 1 / (1 + 2 * x)) ^ 2 / 4 := by
  field_simp
  ring

/-- One minus the pressure order, divided by twice the pressure order, equals x, the ratio of the L coverage to the vacant fraction. -/
theorem coverage_ratio_from_pressure_order (x : ℝ) (hx : 0 < x) :
    (1 - 1 / (1 + 2 * x)) / (2 / (1 + 2 * x)) = x := by
  field_simp
  ring

/-- The derivative of the apparent barrier with respect to temperature at fixed pressure is −nt·(1 − nt)·g²/(2·rr·tau²). -/
theorem deriv_apparent_barrier_wrt_temperature (q p e1 rr tau g nt : ℝ) (hq : 0 < q) (hp : 0 < p) (he1 : 0 < e1) (hrr : 0 < rr)
    (htau : 0 < tau) (ent : nt = 1 / (1 + 2 * √(q * p * exp ((-g) / (rr * tau))))) :
    deriv (fun tau ↦ e1 + g * (1 / (1 + 2 * √(q * p * exp ((-g) / (rr * tau)))))) tau = (-nt) * (1 - nt) * g ^ 2 / (2 * rr * tau ^ 2) := by
  subst ent
  have hder : HasDerivAt (fun tau ↦ e1 + g * (1 / (1 + 2 * √(q * p * exp ((-g) / (rr * tau)))))) _ tau :=
    (((hasDerivAt_const _ 1).fun_div ((((((hasDerivAt_const _ (-g)).fun_div ((hasDerivAt_id' _).const_mul rr) (by positivity)).exp.const_mul (q * p)).sqrt (by positivity)).const_mul 2).const_add 1) (by positivity)).const_mul g).const_add e1
  rw [hder.deriv]
  grind

end PressureOrderAndApparentBarrierIn
